import Mathlib

/-!
# Solvent supply to a dissolution front in a bond layer

A bond layer between a wafer and a carrier is dissolved by solvent that enters either through a round hole in the carrier or at the rim of a round layer. Carrier and wafer are impermeable, and the concentration of free solvent is uniform across the layer thickness, so diffusion is radial. A sharp front separates dissolved from undissolved material. The concentration is zero at the front and has the steady profile for the current front position.

Here r is the distance from the centre of the hole or of the round layer, s is the value of r at the front, a is the hole radius and Rs is the radius of the round layer. c0 is the concentration of free solvent at the entry boundary (r = a or r = Rs), and D0 is the diffusion coefficient of the solvent in the dissolved layer. Supply rates are per unit layer thickness.
-/

open Real

namespace SolventSupplyToADissolutionFront

/-- For the concentration profile c0 ln(s/r)/ln(s/a) around a hole, the outward diffusive supply of solvent at the front r = s is 2π D0 c0/ln(s/a). -/
theorem outward_solvent_supply_at_front_around_hole (a s c0 D0 : ℝ) (ha : 0 < a) (hs : 0 < s) (hc0 : 0 < c0) (hD0 : 0 < D0)
    (hne : log (s / a) ≠ 0) :
    (-2) * π * s * D0 * deriv (fun r ↦ c0 * log (s / r) / log (s / a)) s = 2 * π * D0 * c0 / log (s / a) := by
  have hder : HasDerivAt (fun r ↦ c0 * log (s / r) / log (s / a)) _ s :=
    ((((hasDerivAt_const _ s).fun_div (hasDerivAt_id' _) (by positivity)).log (by positivity)).const_mul c0).div_const (log (s / a))
  rw [hder.deriv]
  field_simp
  ring

/-- For the concentration profile c0 ln(r/s)/ln(Rs/s) in a layer dissolved from its rim, the inward diffusive supply of solvent at the front r = s is 2π D0 c0/ln(Rs/s). -/
theorem inward_solvent_supply_at_front_from_rim (s c0 Rs D0 : ℝ) (hs : 0 < s) (hc0 : 0 < c0) (hRs : 0 < Rs) (hD0 : 0 < D0)
    (hne : log (Rs / s) ≠ 0) :
    2 * π * s * D0 * deriv (fun r ↦ c0 * log (r / s) / log (Rs / s)) s = 2 * π * D0 * c0 / log (Rs / s) := by
  have hder : HasDerivAt (fun r ↦ c0 * log (r / s) / log (Rs / s)) _ s :=
    ((((hasDerivAt_id' _).div_const s).log (by positivity)).const_mul c0).div_const (log (Rs / s))
  rw [hder.deriv]
  field_simp

end SolventSupplyToADissolutionFront
